import Mathlib

/-!
# Electron and hole emission from an interface state

A single interface state at energy E on a silicon surface exchanges electrons with the conduction band and holes with the valence band. The surface densities of electrons and holes are en and hp, and nn is the intrinsic carrier density. The capture cross section times the thermal velocity, equal for both carriers, is cc. Emission is described by the densities eone = nn·exp((E − Eᵢ)/kT) for electrons and pone = nn²/eone for holes, where Eᵢ is the intrinsic level. The probability that an electron occupies the state is occ, given as (en + pone)/(en + hp + eone + pone). Electrons are captured at the rate cc·en·(1 − occ) and emitted at cc·eone·occ; holes are captured at cc·hp·occ and emitted at cc·pone·(1 − occ). The quantities en, hp, eone, nn and cc are positive.
-/

open Real

namespace ElectronAndHoleEmissionFromAn

/-- At the given occupancy, the interface state's net emission rate of electrons (emission minus capture) equals its net emission rate of holes. -/
theorem net_electron_emission_eq_net_hole_emission (en hp eone nn cc pone occ : ℝ) (hen : 0 < en) (hhp : 0 < hp) (heone : 0 < eone)
    (hnn : 0 < nn) (hcc : 0 < cc) (epone : pone = nn ^ 2 / eone)
    (eocc : occ = (en + pone) / (en + hp + eone + pone)) :
    cc * (eone * occ - en * (1 - occ)) = cc * (pone * (1 - occ) - hp * occ) := by
  subst eocc epone
  field_simp
  ring

/-- At the given occupancy, the net electron emission rate of the interface state is cc·(nn² − en·hp)/(en + hp + eone + pone). -/
theorem net_electron_emission_eq_carrier_density_formula (en hp eone nn cc pone occ : ℝ) (hen : 0 < en) (hhp : 0 < hp) (heone : 0 < eone)
    (hnn : 0 < nn) (hcc : 0 < cc) (epone : pone = nn ^ 2 / eone)
    (eocc : occ = (en + pone) / (en + hp + eone + pone)) :
    cc * (eone * occ - en * (1 - occ)) = cc * (nn ^ 2 - en * hp) / (en + hp + eone + pone) := by
  subst eocc epone
  field_simp
  ring

end ElectronAndHoleEmissionFromAn
